import Mathlib

/-!
# Strain and wall energies of diblock lamellae between a substrate and a top coat

A symmetric AB diblock copolymer forms strongly segregated lamellae with sharp, flat interfaces between a flat, rigid substrate and top coat. P is the natural lamellar period and g the AB interfacial tension. At period L, the free energy per volume is taken to be f(L) = gL²/P³ + 2g/L, from chain stretching and AB interfaces. A stack parallel to the walls holds m half periods (a whole number physically, any positive real in the theorems). With x = L/P the ratio of its period to the natural one, the film thickness is mxP/2. Each half period switches the block, so for odd m different blocks touch the two walls. gAb and gBb are the contact energies per area of blocks A and B at the substrate, and gAt and gBt are those at the top coat.
-/

open Real

namespace StrainAndWallEnergiesOfDiblock

/-- The derivative of the free energy per volume f(L) with respect to the period L vanishes at the natural period L = P. -/
theorem free_energy_stationary_at_natural_period (P g : ℝ) (hP : 0 < P) (hg : 0 < g) :
    deriv (fun L ↦ g * L ^ 2 / P ^ 3 + 2 * g / L) P = 0 := by
  have hder : HasDerivAt (fun L ↦ g * L ^ 2 / P ^ 3 + 2 * g / L) _ P :=
    ((((hasDerivAt_id' _).fun_pow 2).const_mul g).div_const (P ^ 3)).fun_add ((hasDerivAt_const _ (2 * g)).fun_div (hasDerivAt_id' _) (by positivity))
  rw [hder.deriv]
  field_simp
  ring

/-- The strain energy per film area of a parallel stack, its thickness mxP/2 times the excess free energy per volume f(xP) − f(P), equals (mg/2)(x − 1)²(x + 2). -/
theorem strain_energy_of_parallel_stack (x P g m : ℝ) (hx : 0 < x) (hP : 0 < P) (hg : 0 < g) (hm : 0 < m) :
    m * x * P / 2 * (g * (x * P) ^ 2 / P ^ 3 + 2 * g / (x * P) - (g * P ^ 2 / P ^ 3 + 2 * g / P)) = m * g / 2 * (x - 1) ^ 2 * (x + 2) := by
  field_simp
  ring

/-- The wall energy with B on the substrate and A on the top coat, minus that with A on the substrate and B on the top coat, equals the top coat's contact energy difference gAt − gBt minus the substrate's difference gAb − gBb. -/
theorem wall_energy_change_on_swapping_blocks_in_odd_stack (gAb gBb gAt gBt : ℝ) :
    gBb + gAt - (gAb + gBt) = gAt - gBt - (gAb - gBb) := by
  ring

/-- The factor (x − 1)²(x + 2) in the strain energy equals x³ − 3x + 2. -/
theorem strain_factor_expands_to_cubic (x : ℝ) (hx : 0 < x) :
    (x - 1) ^ 2 * (x + 2) = x ^ 3 - 3 * x + 2 := by
  ring

end StrainAndWallEnergiesOfDiblock
